import Mathlib

/-!
# Capillary spreading of a drop under a free template

An incompressible Newtonian drop bridges the thin gap between a flat substrate and a parallel, rigid, massless template. Axisymmetric lubrication flow without slip or inertia is assumed. Pressures are measured from ambient.

Vs is the drop's volume, visc its viscosity, gs its surface tension, and Cs = cos θ₁ + cos θ₂ > 0 combines the contact angles on the two plates. r is the distance from the axis, Rs the wetted radius, hs the gap, hi the initial gap, and hR = Vs/(π·Rs²) the gap expressed through Rs. hd is the gap's time derivative, negative when closing. Ld is a load pressing the template toward the substrate. Without load, hdfree is the gap's time derivative, pfree the pressure at r, and th the time to close from hi to hs.
-/

open Real

namespace CapillarySpreadingOfADropUnder

/-- The film pressure −gs·Cs/hs − 3·visc·hd·(Rs² − r²)/hs³ has the derivative 6·visc·hd·r/hs³ with respect to r. -/
theorem radial_gradient_of_film_pressure (r hs Rs visc gs Cs hd : ℝ) (hr : 0 < r) (hhs : 0 < hs) (hRs : 0 < Rs) (hvisc : 0 < visc)
    (hgs : 0 < gs) (hCs : 0 < Cs) :
    deriv (fun r ↦ (-gs) * Cs / hs - 3 * visc * hd * (Rs ^ 2 - r ^ 2) / hs ^ 3) r = 6 * visc * hd * r / hs ^ 3 := by
  have hder : HasDerivAt (fun r ↦ (-gs) * Cs / hs - 3 * visc * hd * (Rs ^ 2 - r ^ 2) / hs ^ 3) _ r :=
    (((((hasDerivAt_id' _).fun_pow 2).const_sub (Rs ^ 2)).const_mul (3 * visc * hd)).div_const (hs ^ 3)).const_sub ((-gs) * Cs / hs)
  rw [hder.deriv]
  ring

/-- At the rim r = Rs, the film pressure equals the capillary suction pressure −gs·Cs/hs. -/
theorem film_pressure_at_rim_is_capillary_suction (hs Rs visc gs Cs hd : ℝ) (hhs : 0 < hs) (hRs : 0 < Rs) (hvisc : 0 < visc) (hgs : 0 < gs)
    (hCs : 0 < Cs) :
    (-gs) * Cs / hs - 3 * visc * hd * (Rs ^ 2 - Rs ^ 2) / hs ^ 3 = (-gs) * Cs / hs := by
  ring

/-- The axial velocity profile hd·(3z²/hs² − 2z³/hs³), with z the height above the substrate, equals the template's velocity hd at z = hs. -/
theorem axial_velocity_at_template_equals_gap_rate (hs hd : ℝ) (hhs : 0 < hs) :
    hd * (3 * hs ^ 2 / hs ^ 2 - 2 * hs ^ 3 / hs ^ 3) = hd := by
  field_simp
  ring

/-- With the load-free gap rate hdfree = −2·gs·Cs·hs²/(3·visc·Rs²), the rim speed −Rs·hdfree/(2·hs) given by volume conservation equals gs·Cs·hs/(3·visc·Rs). -/
theorem rim_speed_in_free_spreading (hs Rs visc gs Cs hdfree : ℝ) (hhs : 0 < hs) (hRs : 0 < Rs) (hvisc : 0 < visc)
    (hgs : 0 < gs) (hCs : 0 < Cs)
    (ehdfree : hdfree = (-2) * gs * Cs * hs ^ 2 / (3 * visc * Rs ^ 2)) :
    (-Rs) * hdfree / (2 * hs) = gs * Cs * hs / (3 * visc * Rs) := by
  subst ehdfree
  field_simp

/-- Given the closing time th = 3·visc·Vs/(4π·gs·Cs)·(1/hs² − 1/hi²), the further time needed to close from hs to hs/2 is 9·visc·Vs/(4π·gs·Cs·hs²). -/
theorem time_to_halve_the_gap (hs visc gs Cs Vs hi th : ℝ) (hhs : 0 < hs) (hvisc : 0 < visc) (hgs : 0 < gs)
    (hCs : 0 < Cs) (hVs : 0 < Vs) (hhi : 0 < hi)
    (eth : th = 3 * visc * Vs / (4 * π * gs * Cs) * (1 / hs ^ 2 - 1 / hi ^ 2)) :
    3 * visc * Vs / (4 * π * gs * Cs) * (1 / (hs / 2) ^ 2 - 1 / hi ^ 2) - th = 9 * visc * Vs / (4 * π * gs * Cs * hs ^ 2) := by
  subst eth
  ring

/-- With the load-free gap rate hdfree, the film pressure equals pfree = (gs·Cs/hs)·(1 − 2r²/Rs²), which does not contain the viscosity. -/
theorem pressure_profile_in_free_spreading (r hs Rs visc gs Cs hdfree pfree : ℝ) (hr : 0 < r) (hhs : 0 < hs) (hRs : 0 < Rs)
    (hvisc : 0 < visc) (hgs : 0 < gs) (hCs : 0 < Cs)
    (ehdfree : hdfree = (-2) * gs * Cs * hs ^ 2 / (3 * visc * Rs ^ 2))
    (epfree : pfree = gs * Cs / hs * (1 - 2 * r ^ 2 / Rs ^ 2)) :
    (-gs) * Cs / hs - 3 * visc * hdfree * (Rs ^ 2 - r ^ 2) / hs ^ 3 = pfree := by
  subst epfree ehdfree
  field_simp
  ring

/-- At fixed volume Vs, the aspect ratio hR/Rs has the log-log slope d ln(hR/Rs)/d ln Rs = −3. The slope is written as Rs times the derivative of the ratio with respect to Rs, divided by the ratio. -/
theorem aspect_ratio_log_log_slope_is_minus_three (Rs Vs hR : ℝ) (hRs : 0 < Rs) (hVs : 0 < Vs) (ehR : hR = Vs / (π * Rs ^ 2)) :
    Rs * deriv (fun Rs ↦ Vs / (π * Rs ^ 2) / Rs) Rs / (hR / Rs) = -3 := by
  subst ehR
  have hder : HasDerivAt (fun Rs ↦ Vs / (π * Rs ^ 2) / Rs) _ Rs :=
    ((hasDerivAt_const _ Vs).fun_div (((hasDerivAt_id' _).fun_pow 2).const_mul π) (by positivity)).fun_div (hasDerivAt_id' _) (by positivity)
  rw [hder.deriv]
  field_simp
  ring

/-- At the gap rate hd = hdfree·(1 + Ld/Fc), where Fc = π·Rs²·gs·Cs/hs is the magnitude of the suction force, the liquid's force on the template, −Fc − 3π·visc·Rs⁴·hd/(2·hs³), equals the load Ld. This force is counted positive away from the substrate. -/
theorem loaded_gap_rate_balances_load (hs Rs visc gs Cs Ld hdfree : ℝ) (hhs : 0 < hs) (hRs : 0 < Rs) (hvisc : 0 < visc)
    (hgs : 0 < gs) (hCs : 0 < Cs) (hLd : 0 < Ld)
    (ehdfree : hdfree = (-2) * gs * Cs * hs ^ 2 / (3 * visc * Rs ^ 2)) :
    (-π) * Rs ^ 2 * gs * Cs / hs - 3 * π * visc * Rs ^ 4 * (hdfree * (1 + Ld / (π * Rs ^ 2 * gs * Cs / hs))) / (2 * hs ^ 3) = Ld := by
  subst ehdfree
  field_simp
  ring

end CapillarySpreadingOfADropUnder
